import Mathlib

/-!
# Correlation factor and diffusion of a bound dopant–vacancy pair in the diamond lattice

A dopant in a rigid diamond lattice carries one vacancy, confined to its first three neighbour shells. The vacancy makes Markov jumps with positive rates per bond: w (exchange with the dopant), ka (shell 1→2), kb (2→1) and kc (2→3). Shells 2 and 3 form four hexagons, each with three exits to shell 1. ysym is the probability that a second-shell vacancy leaves its hexagon by a specified exit not attached to its starting site. Both r and Rsym denote the reorientation rate: excursions from one first-shell site to another, per unit time in shell 1. fsym is the correlation factor of the dopant's jumps. The formulas for ysym, Rsym and fsym enter as hypotheses. The pair's diffusion coefficient is D = a²·p₁·w·fsym/32, with a the lattice constant and p₁ the fraction of time in shell 1.
-/

open Real

namespace CorrelationFactorAndDiffusionOfA

/-- The value ysym = kc/(2·kb + 3·kc) satisfies the equation for leaving a hexagon by a specified unattached exit, obtained by conditioning on the vacancy's next jump. In it, 1 − 2·ysym is the probability of leaving by the exit attached to the starting site. -/
theorem exit_probability_satisfies_first_jump_equation (kb kc ysym : ℝ) (hkb : 0 < kb) (hkc : 0 < kc) (eysym : ysym = kc / (2 * kb + 3 * kc)) :
    (kb + 2 * kc) * ysym = kc * (1 - 2 * ysym + ysym) / 2 + kc * ysym := by
  subst eysym
  field_simp
  ring

/-- For fsym = 2r/(2r + 3w), w·fsym/32 equals (1 − fsym)·r/48. Multiplied by a²·p₁, this reads fsym·D₀ = (1 − fsym)·D∞, where D₀ = a²·p₁·w/32 is the uncorrelated diffusion coefficient and D∞ = a²·p₁·r/48 is the fast-exchange value. -/
theorem uncorrelated_and_ring_limited_forms_of_diffusion_agree (w r fsym : ℝ) (hw : 0 < w) (hr : 0 < r) (efsym : fsym = 2 * r / (2 * r + 3 * w)) :
    w * fsym / 32 = (1 - fsym) * r / 48 := by
  subst efsym
  field_simp
  ring

/-- With the reorientation rate Rsym = 6·ka·kc/(2·kb + 3·kc), the reciprocal of the product of the exchange rate w and the correlation factor 2·Rsym/(2·Rsym + 3w) equals 1/w + 3/(4·ka) + kb/(2·ka·kc). -/
theorem reciprocal_effective_exchange_rate_eq_sum_of_three_terms (w ka kb kc Rsym : ℝ) (hw : 0 < w) (hka : 0 < ka) (hkb : 0 < kb) (hkc : 0 < kc)
    (eRsym : Rsym = 6 * ka * kc / (2 * kb + 3 * kc)) :
    1 / (w * (2 * Rsym / (2 * Rsym + 3 * w))) = 1 / w + 3 / (4 * ka) + kb / (2 * ka * kc) := by
  subst eRsym
  field_simp
  ring

end CorrelationFactorAndDiffusionOfA
